import Mathlib

/-!
# Bending of a clamped spacer after mandrel removal

A slender, linearly elastic spacer of height Hq and width wq, clamped at its base, bends when the adjoining mandrel is etched away. Yq = E/(1−ν²) is its bending modulus (Young's modulus E, Poisson's ratio ν), and D = Yq·wq³/12 its bending stiffness per unit length. The mandrel exerted a uniform outward pressure pq and a uniform upward shear traction τ. At height z, the displacement on release, positive toward the mandrel's side, is

pq·z²(6Hq²−4Hq·z+z²)/(2Yq·wq³) + τ·z²(3Hq−z)/(Yq·wq²).

unull is this displacement for τ = τ₀ = −3pq·Hq/(4wq), and dpq = 3pq·Hq⁴/(2Yq·wq³) is the tip displacement due to the pressure alone.

The last theorem instead models the mandrel as horizontal springs of stiffness K per unit area, with uniform misfit Δ and no shear. With κ = (K/(4D))^(1/4), Lq = κ·Hq is the scaled spacer height and s = κ(Hq−z) the scaled depth below the top.
-/

open Real

namespace BendingOfAClampedSpacerAfter

/-- At the shear traction τ₀ = −3pq·Hq/(4wq), the pressure and shear terms of the displacement at height z add up to pq·z²(Hq − z)(3Hq − 2z)/(4Yq·wq³). -/
theorem displacement_profile_at_cancelling_shear (z Hq wq Yq pq unull : ℝ) (hz : 0 < z) (hHq : 0 < Hq) (hwq : 0 < wq) (hYq : 0 < Yq)
    (hpq : 0 < pq)
    (eunull : unull = pq * z ^ 2 * (6 * Hq ^ 2 - 4 * Hq * z + z ^ 2) / (2 * Yq * wq ^ 3) + (-3) * pq * Hq / (4 * wq) * z ^ 2 * (3 * Hq - z) / (Yq * wq ^ 2)) :
    unull = pq * z ^ 2 * (Hq - z) * (3 * Hq - 2 * z) / (4 * Yq * wq ^ 3) := by
  subst eunull
  ring

/-- At the shear traction τ₀, the displacement at half height is dpq/24, one twenty-fourth of the tip displacement due to the pressure alone. -/
theorem half_height_bow_at_cancelling_shear (Hq wq Yq pq dpq : ℝ) (hHq : 0 < Hq) (hwq : 0 < wq) (hYq : 0 < Yq) (hpq : 0 < pq)
    (edpq : dpq = 3 * pq * Hq ^ 4 / (2 * Yq * wq ^ 3)) :
    pq * (Hq / 2) ^ 2 * (6 * Hq ^ 2 - 4 * Hq * (Hq / 2) + (Hq / 2) ^ 2) / (2 * Yq * wq ^ 3) + (-3) * pq * Hq / (4 * wq) * (Hq / 2) ^ 2 * (3 * Hq - Hq / 2) / (Yq * wq ^ 2) = dpq / 24 := by
  subst edpq
  ring

/-- The tip displacement pq·Hq·Hq²(3Hq − Hq)/(6D), obtained by placing the whole force per unit length pq·Hq at the tip, is 8/3 of the tip displacement dpq under uniform pressure. -/
theorem force_at_tip_gives_eight_thirds_of_uniform_pressure_lean (Hq wq Yq pq dpq : ℝ) (hHq : 0 < Hq) (hwq : 0 < wq) (hYq : 0 < Yq) (hpq : 0 < pq)
    (edpq : dpq = 3 * pq * Hq ^ 4 / (2 * Yq * wq ^ 3)) :
    pq * Hq * (Hq ^ 2 * (3 * Hq - Hq) / (6 * (Yq * wq ^ 3 / 12))) = 8 * dpq / 3 := by
  subst edpq
  ring

/-- The spring compression divided by Δ, given by [2 cosh Lq cos Lq cosh s cos s + (cosh Lq sin Lq − sinh Lq cos Lq)(cosh s sin s + sinh s cos s)]/(cosh² Lq + cos² Lq), has zero derivative with respect to s at the clamp s = Lq. This is stated as 1 plus the derivative being equal to 1. -/
theorem spring_compression_profile_has_zero_slope_at_clamp (Lq : ℝ) (hLq : 0 < Lq) (hne : (cosh Lq) ^ 2 + (cos Lq) ^ 2 ≠ 0) :
    1 + deriv (fun s ↦ (2 * cosh Lq * cos Lq * cosh s * cos s + (cosh Lq * sin Lq - sinh Lq * cos Lq) * (cosh s * sin s + sinh s * cos s)) / ((cosh Lq) ^ 2 + (cos Lq) ^ 2)) Lq = 1 := by
  have hder : HasDerivAt (fun s ↦ (2 * cosh Lq * cos Lq * cosh s * cos s + (cosh Lq * sin Lq - sinh Lq * cos Lq) * (cosh s * sin s + sinh s * cos s)) / ((cosh Lq) ^ 2 + (cos Lq) ^ 2)) _ Lq :=
    ((((hasDerivAt_id' _).cosh.const_mul (2 * cosh Lq * cos Lq)).fun_mul (hasDerivAt_id' _).cos).fun_add ((((hasDerivAt_id' _).cosh.fun_mul (hasDerivAt_id' _).sin).fun_add ((hasDerivAt_id' _).sinh.fun_mul (hasDerivAt_id' _).cos)).const_mul (cosh Lq * sin Lq - sinh Lq * cos Lq))).div_const ((cosh Lq) ^ 2 + (cos Lq) ^ 2)
  rw [hder.deriv]
  ring

end BendingOfAClampedSpacerAfter
